import Mathlib

/-!
# Barrier energies of observable bistable defects in a DRAM array

Each bistable defect in a DRAM array has two states of equal energy, separated by a barrier E. Its mean dwell time in either state is t₀·exp(E/(kT)), with Boltzmann constant k, temperature T and an attempt time t₀ that does not depend on temperature. A defect counts as observable if its mean dwell time lies between the sampling interval t1 and the record length t2. The barriers of observable defects then fill an energy window, whose centre is the midpoint between its two edges.

In both theorems, a is the attempt time t₀. In the first, x is the mean dwell time and b is the thermal energy kT. In the second, x is the temperature T and b is the Boltzmann constant k.
-/

open Real

namespace BarrierEnergiesOfObservableBistableDefects

/-- At fixed temperature, the derivative of the barrier energy with respect to the mean dwell time is the thermal energy kT divided by the dwell time. -/
theorem deriv_barrier_wrt_dwell_time (x a b : ℝ) (hx : 0 < x) (ha : 0 < a) (hb : 0 < b) :
    deriv (fun x ↦ b * log (x / a)) x = b / x := by
  have hder : HasDerivAt (fun x ↦ b * log (x / a)) _ x :=
    (((hasDerivAt_id' _).div_const a).log (by positivity)).const_mul b
  rw [hder.deriv]
  field_simp

/-- At fixed attempt time, sampling interval and record length, the derivative of the window centre with respect to temperature is k·ln(√(t1·t2)/t₀). -/
theorem deriv_window_centre_wrt_temperature (x a b t1 t2 : ℝ) (hx : 0 < x) (ha : 0 < a) (hb : 0 < b) (ht1 : 0 < t1) (ht2 : 0 < t2) :
    deriv (fun x ↦ b * x * log (√(t1 * t2) / a)) x = b * log (√(t1 * t2) / a) := by
  have hder : HasDerivAt (fun x ↦ b * x * log (√(t1 * t2) / a)) _ x :=
    ((hasDerivAt_id' _).const_mul b).mul_const (log (√(t1 * t2) / a))
  rw [hder.deriv]
  ring

end BarrierEnergiesOfObservableBistableDefects
